import Mathlib

/-!
# Unequal band masses and the reciprocal transition energy in a IV-VI crystal

In a rock-salt IV-VI crystal, a transverse optical displacement couples each valence state to the conduction state of the same wave vector. A hole blocks this coupling and stiffens the mode in proportion to the reciprocal of the energy difference between the two states. Both bands are taken as isotropic and parabolic about the same points, with masses m_v (valence) and m_c (conduction).

The hole energy z is measured downward from the valence band edge. D = E_g + 2z is the energy difference for equal masses, where the conduction band mirrors the valence band and E_g is the gap. The mass parameter is q = m_v/m_c − 1, and the energy difference for general masses is D + q·z.
-/

open Real

namespace UnequalBandMassesAndTheReciprocal

/-- At equal masses (q = 0), the derivative of the reciprocal transition energy 1/(D + q·z) with respect to the mass parameter q is −z/D². -/
theorem deriv_reciprocal_transition_energy_at_equal_masses (D z : ℝ) (hD : 0 < D) (hz : 0 < z) (hne : D + 0 * z ≠ 0) :
    deriv (fun q ↦ 1 / (D + q * z)) 0 = (-z) / D ^ 2 := by
  have hder : HasDerivAt (fun q ↦ 1 / (D + q * z)) _ 0 :=
    (hasDerivAt_const _ 1).fun_div (((hasDerivAt_id' _).mul_const z).const_add D) (by positivity)
  rw [hder.deriv]
  ring

/-- For a conduction band lighter than the valence band (q > 0), the reciprocal transition energy equals its mirror-band value 1/D, minus the first-order term q·z/D², plus the remainder q²z²/(D²(D + q·z)). -/
theorem reciprocal_transition_energy_eq_first_order_add_remainder (D q z : ℝ) (hD : 0 < D) (hq : 0 < q) (hz : 0 < z) :
    1 / (D + q * z) = 1 / D - q * z / D ^ 2 + q ^ 2 * z ^ 2 / (D ^ 2 * (D + q * z)) := by
  field_simp
  ring

end UnequalBandMassesAndTheReciprocal
